import Mathlib

/-!
# Refresh rate of a DRAM row whose accesses reset the retention timer

A DRAM row is accessed at random moments that form a Poisson process of constant rate r > 0. Each access restores all cells of the row completely and sets its timer to zero. When the timer reaches T, the row is refreshed at once, which also restores the cells and resets the timer. Accesses and refreshes take no time, and refreshes do not alter the stream of accesses. T is no longer than the shortest retention time of the cells.

The variable x = rT is the mean number of accesses in a time T. The long-run mean refresh rate of the row, not counting accesses and in units of 1/T, is x / (exp x − 1). The theorems concern the derivative of this expression with respect to x.
-/

open Real

namespace RefreshRateOfADramRow

/-- For x > 0, the derivative with respect to x of the refresh rate in units of 1/T, x / (exp x − 1), is (exp x − 1 − x exp x) / (exp x − 1)². -/
theorem deriv_scaled_refresh_rate (x : ℝ) (hx : 0 < x) (hne : exp x - 1 ≠ 0) (hne1 : (exp x - 1) ^ 2 ≠ 0) :
    deriv (fun x ↦ x / (exp x - 1)) x = (exp x - 1 - x * exp x) / (exp x - 1) ^ 2 := by
  have hder : HasDerivAt (fun x ↦ x / (exp x - 1)) _ x :=
    (hasDerivAt_id' _).fun_div ((hasDerivAt_id' _).exp.sub_const 1) hne
  rw [hder.deriv]
  ring

/-- For x > 0, the numerator exp x − 1 − x exp x of the slope of the scaled refresh rate has the derivative −x exp x with respect to x. -/
theorem deriv_numerator_of_refresh_rate_slope (x : ℝ) (hx : 0 < x) :
    deriv (fun x ↦ exp x - 1 - x * exp x) x = (-x) * exp x := by
  have hder : HasDerivAt (fun x ↦ exp x - 1 - x * exp x) _ x :=
    ((hasDerivAt_id' _).exp.sub_const 1).fun_sub ((hasDerivAt_id' _).fun_mul (hasDerivAt_id' _).exp)
  rw [hder.deriv]
  ring

end RefreshRateOfADramRow
